import Mathlib

/-!
# Sensitivity of the drift speed inferred from a plasma-wave instability

Electrons drift at speed v₀ through a transistor channel of gate length L, below the plasma-wave speed s. Source voltage and drain current are fixed, pressure and viscosity are neglected, and friction is kept to first order in 1/τ, where τ is the relaxation time. The lowest plasma mode has frequency fr (in cycles per unit time) and amplitude growth rate Gr − 1/(2τ), so Gr is the growth rate without the friction term. Both fr and Gr are positive. With aa = Gr/(2·fr), the mode condition gives v₀ = 2L·fr·sinh(aa). The theorems differentiate the natural logarithm of fr·sinh(Gr/(2·fr)), which is v₀ without the constant factor 2L.
-/

open Real

namespace SensitivityOfTheDriftSpeedInferred

/-- The relative sensitivity of the drift speed to the mode frequency, with Gr and the gate length held fixed, is 1 − aa·coth(aa). -/
theorem drift_speed_relative_sensitivity_to_frequency (fr Gr aa : ℝ) (hfr : 0 < fr) (hGr : 0 < Gr) (eaa : aa = Gr / (2 * fr)) :
    fr * deriv (fun fr ↦ log (fr * sinh (Gr / (2 * fr)))) fr = 1 - aa * cosh aa / sinh aa := by
  subst eaa
  have hder : HasDerivAt (fun fr ↦ log (fr * sinh (Gr / (2 * fr)))) _ fr :=
    ((hasDerivAt_id' _).fun_mul ((hasDerivAt_const _ Gr).fun_div ((hasDerivAt_id' _).const_mul 2) (by positivity)).sinh).log (by positivity)
  rw [hder.deriv]
  field_simp
  ring

/-- The relative sensitivity of the drift speed to the friction-free growth rate Gr, with the frequency and the gate length held fixed, is aa·coth(aa). -/
theorem drift_speed_relative_sensitivity_to_growth_rate (fr Gr aa : ℝ) (hfr : 0 < fr) (hGr : 0 < Gr) (eaa : aa = Gr / (2 * fr)) :
    Gr * deriv (fun Gr ↦ log (fr * sinh (Gr / (2 * fr)))) Gr = aa * cosh aa / sinh aa := by
  subst eaa
  have hder : HasDerivAt (fun Gr ↦ log (fr * sinh (Gr / (2 * fr)))) _ Gr :=
    (((hasDerivAt_id' _).div_const (2 * fr)).sinh.const_mul fr).log (by positivity)
  rw [hder.deriv]
  field_simp

end SensitivityOfTheDriftSpeedInferred
